import Mathlib

/-!
# Penalty error for viscous flow in an elliptical cell

A fluid of viscosity et circulates without inertia in a plane elliptical cell with semi-axes a (along x) and b (along y) and prescribed tangential wall velocity. Brackets denote cell averages, with ⟨y²⟩ = b²/4 and ‖f‖ = √⟨|f|²⟩. The incompressible flow has central speed Uw and pressure p = Gs·y, so ‖p‖ = Gs·b/2.

A penalty method replaces incompressibility by setting the pressure to −Lp times the velocity divergence. This changes the velocity by e = (0, As·(1−x²/a²−y²/b²)) and the pressure by r = rs·y. The strain-rate error is ‖ε(e)‖ = As/(ks·b), where ks = 1/√(1+b²/(2a²)). These expressions and the formulas for Gs, As and rs are taken as given.

The numbers t11, t22, t12 are the components of a symmetric 2×2 tensor T, such as a strain rate; |T|² sums the squares of all four entries.
-/

open Real

namespace PenaltyErrorForViscousFlowIn

/-- For a symmetric 2×2 tensor T, the difference |T|² − (tr T)²/2 equals the sum of squares (t11 − t22)²/2 + 2·t12². -/
theorem tensor_norm_sq_sub_half_trace_sq_eq_sum_of_squares (t11 t22 t12 : ℝ) :
    t11 ^ 2 + t22 ^ 2 + 2 * t12 ^ 2 - (t11 + t22) ^ 2 / 2 = (t11 - t22) ^ 2 / 2 + 2 * t12 ^ 2 := by
  ring

/-- In the elliptical cell, the strain-rate error As/(ks·b) equals ‖p‖/(ks·(Lp + 2·et/ks²)), where ‖p‖ = Gs·b/2. -/
theorem strain_rate_error_in_terms_of_pressure_norm (a b et Lp Uw Gs ks As : ℝ) (ha : 0 < a) (hb : 0 < b) (het : 0 < et) (hLp : 0 < Lp)
    (hUw : 0 < Uw) (eGs : Gs = et * Uw * (6 / a ^ 2 + 2 / b ^ 2))
    (eks : ks = 1 / √(1 + b ^ 2 / (2 * a ^ 2)))
    (eAs : As = Gs * b ^ 2 / (2 * (Lp + 2 * et / ks ^ 2))) :
    As / (ks * b) = Gs * b / 2 / (ks * (Lp + 2 * et / ks ^ 2)) := by
  subst eAs eks eGs
  field_simp

/-- The error amplitudes As and rs of the elliptical cell satisfy the energy identity 2·et·‖ε(e)‖² = −(⟨rp⟩ + ‖r‖²)/Lp, with the averages written out as ‖ε(e)‖² = As²/(ks²·b²), ⟨rp⟩ = rs·Gs·b²/4 and ‖r‖² = rs²·b²/4. -/
theorem elliptical_cell_errors_satisfy_energy_identity (a b et Lp Uw Gs ks As rs : ℝ) (ha : 0 < a) (hb : 0 < b) (het : 0 < et) (hLp : 0 < Lp)
    (hUw : 0 < Uw) (eGs : Gs = et * Uw * (6 / a ^ 2 + 2 / b ^ 2))
    (eks : ks = 1 / √(1 + b ^ 2 / (2 * a ^ 2)))
    (eAs : As = Gs * b ^ 2 / (2 * (Lp + 2 * et / ks ^ 2)))
    (ers : rs = (-4) * et * As / (ks ^ 2 * b ^ 2)) :
    2 * et * As ^ 2 / (ks ^ 2 * b ^ 2) = (-(rs * Gs + rs ^ 2)) * (b ^ 2 / 4) / Lp := by
  subst ers eAs eks eGs
  field_simp
  ring

end PenaltyErrorForViscousFlowIn
